import Mathlib

/-!
# Magnetic enhancement of bulk ohmic heating in a capacitive discharge

Cold electrons (charge −e, mass m, uniform density n) drift among fixed ions in a capacitive discharge, with collision frequency nu. The x axis is normal to the electrodes; a steady magnetic field B points along +z. Here w is the angular drive frequency, wc = eB/m, Lam = m/(ne²), and th = w·t is the phase, so w·d/dth is the time derivative. Momentum balance gives Ex = Lam·(dJx/dt + nu·Jx + wc·Jy) and Ey = Lam·(dJy/dt + nu·Jy − wc·Jx). The driven conduction current density along x is Jxt = J0·cos(th). For Ey = 0, Jyt is the periodic Hall current density and hs = wc²/(nu² + w²) is the squared ratio of Hall to driven amplitude. Jyg is a trial y current density with arbitrary coefficients ux, uy (not velocities); Exg, Eyg are the corresponding electric field components.
-/

open Real

namespace MagneticEnhancementOfBulkOhmicHeating

/-- For the driven current Jxt = J0·cos(th), the Hall current Jyt = wc·J0·(nu·cos(th) + w·sin(th))/(nu² + w²) satisfies dJy/dt + nu·Jy = wc·Jx, the momentum balance along y with Ey = 0. -/
theorem periodic_hall_current_solves_transverse_equation (w wc nu J0 th Jxt Jyt : ℝ) (hw : 0 < w) (hwc : 0 < wc) (hnu : 0 < nu) (hJ0 : 0 < J0)
    (eJxt : Jxt = J0 * cos th)
    (eJyt : Jyt = wc * J0 * (nu * cos th + w * sin th) / (nu ^ 2 + w ^ 2)) :
    w * deriv (fun th ↦ wc * J0 * (nu * cos th + w * sin th) / (nu ^ 2 + w ^ 2)) th + nu * Jyt = wc * Jxt := by
  subst eJyt eJxt
  have hder : HasDerivAt (fun th ↦ wc * J0 * (nu * cos th + w * sin th) / (nu ^ 2 + w ^ 2)) _ th :=
    ((((hasDerivAt_id' _).cos.const_mul nu).fun_add ((hasDerivAt_id' _).sin.const_mul w)).const_mul (wc * J0)).div_const (nu ^ 2 + w ^ 2)
  rw [hder.deriv]
  field_simp
  ring

/-- For Jxt = J0·cos(th) and the trial current Jyg = ux·sin(2·th) + uy·th, with the fields given by momentum balance, the power density E·J equals the time derivative of the drift kinetic energy density Lam·J²/2 plus the friction loss Lam·nu·J². Here J² = Jxt² + Jyg². -/
theorem energy_balance_for_trial_current (w wc nu Lam J0 th ux uy Jxt Jyg Exg Eyg : ℝ) (hw : 0 < w) (hwc : 0 < wc) (hnu : 0 < nu)
    (hLam : 0 < Lam) (hJ0 : 0 < J0) (eJxt : Jxt = J0 * cos th)
    (eJyg : Jyg = ux * sin (2 * th) + uy * th)
    (eExg : Exg = Lam * (w * deriv (fun th ↦ J0 * cos th) th + nu * Jxt + wc * Jyg))
    (eEyg : Eyg = Lam * (w * deriv (fun th ↦ ux * sin (2 * th) + uy * th) th + nu * Jyg - wc * Jxt)) :
    Exg * Jxt + Eyg * Jyg = w * deriv (fun th ↦ Lam * ((J0 * cos th) ^ 2 + (ux * sin (2 * th) + uy * th) ^ 2) / 2) th + Lam * nu * (Jxt ^ 2 + Jyg ^ 2) := by
  subst eEyg eExg eJyg eJxt
  have hder1 : HasDerivAt (fun th ↦ J0 * cos th) _ th :=
    (hasDerivAt_id' _).cos.const_mul J0
  have hder2 : HasDerivAt (fun th ↦ ux * sin (2 * th) + uy * th) _ th :=
    (((hasDerivAt_id' _).const_mul 2).sin.const_mul ux).fun_add ((hasDerivAt_id' _).const_mul uy)
  have hder3 : HasDerivAt (fun th ↦ Lam * ((J0 * cos th) ^ 2 + (ux * sin (2 * th) + uy * th) ^ 2) / 2) _ th :=
    (((((hasDerivAt_id' _).cos.const_mul J0).fun_pow 2).fun_add (((((hasDerivAt_id' _).const_mul 2).sin.const_mul ux).fun_add ((hasDerivAt_id' _).const_mul uy)).fun_pow 2)).const_mul Lam).div_const 2
  rw [hder1.deriv, hder2.deriv, hder3.deriv]
  ring

/-- The expression Lam·J0²·wc²·nu/(2(nu² + w²)) for the extra mean power density due to the magnetic field, taken at nu = w, equals Lam·J0²·wc²/(4w). -/
theorem extra_power_at_collision_frequency_equal_to_drive (w wc Lam J0 : ℝ) (hw : 0 < w) (hwc : 0 < wc) (hLam : 0 < Lam) (hJ0 : 0 < J0) :
    Lam * J0 ^ 2 * wc ^ 2 * w / (2 * (w ^ 2 + w ^ 2)) = Lam * J0 ^ 2 * wc ^ 2 / (4 * w) := by
  field_simp
  ring

/-- The combination nu²·hs·(1 + hs) + w²·hs·(hs − 3), which arises in comparing the powers with and without the magnetic field at fixed Ex amplitude and Ey = 0, equals hs·(wc² + nu² − 3w²). -/
theorem fixed_field_ratio_factoring_step (w wc nu hs : ℝ) (hw : 0 < w) (hwc : 0 < wc) (hnu : 0 < nu)
    (ehs : hs = wc ^ 2 / (nu ^ 2 + w ^ 2)) :
    nu ^ 2 * hs * (1 + hs) + w ^ 2 * hs * (hs - 3) = hs * (wc ^ 2 + nu ^ 2 - 3 * w ^ 2) := by
  subst ehs
  field_simp
  ring

/-- In the expression (1 + hs)(nu² + w²)/[nu²(1 + hs)² + w²(1 − hs)²] for the ratio of the powers with and without the magnetic field at fixed Ex amplitude and Ey = 0, the denominator minus the numerator equals hs·(wc² + nu² − 3w²). -/
theorem fixed_field_ratio_denominator_minus_numerator (w wc nu hs : ℝ) (hw : 0 < w) (hwc : 0 < wc) (hnu : 0 < nu)
    (ehs : hs = wc ^ 2 / (nu ^ 2 + w ^ 2)) :
    nu ^ 2 * (1 + hs) ^ 2 + w ^ 2 * (1 - hs) ^ 2 - (1 + hs) * (nu ^ 2 + w ^ 2) = hs * (wc ^ 2 + nu ^ 2 - 3 * w ^ 2) := by
  subst ehs
  field_simp
  ring

end MagneticEnhancementOfBulkOhmicHeating
